import Mathlib

/-!
# Threshold switch with a load resistor and a parallel capacitance

A constant supply feeds a threshold switch through a load resistor, with a capacitance in parallel with the switch. The switch has one internal state and is linearised at an operating point with negative differential resistance, where the state's deviations grow at a rate g > 0 if the voltage is held fixed. There, a is the static conductance of the switch plus the load conductance, and b is the magnitude of its differential conductance minus the load conductance.

In an electrothermal model, the state x is the layer's temperature above the bath and the switch has conductance exp(x). Here v is the voltage across the switch, s the supply voltage, r the load resistance and k the capacitance; fv and fx are the time derivatives of v and x. All these quantities are dimensionless, scaled so that the layer's heat capacity, its thermal conductance to the bath and its electrical conductance at bath temperature are 1.
-/

open Real

namespace ThresholdSwitchWithALoadResistor

/-- If g times the capacitance has the value u = (√(a + b) + √b)², then (u − a)² = 4bu. This is the condition for the two eigenvalues of the linearised circuit to coincide. -/
theorem focus_node_boundary_satisfies_equal_eigenvalue_condition (a b : ℝ) (ha : 0 < a) (hb : 0 < b) :
    ((√(a + b) + √b) ^ 2 - a) ^ 2 = 4 * b * (√(a + b) + √b) ^ 2 := by
  grind

/-- The rates of change of the capacitor's energy, k·v·fv, and of the layer's heat, fx, add up to v(s − v)/r − x. The Joule heat exp(x)·v² cancels in the sum. -/
theorem stored_energy_rate_without_joule_heat (v x s r k fv fx : ℝ) (hv : 0 < v) (hx : 0 < x) (hs : 0 < s) (hr : 0 < r) (hk : 0 < k)
    (efv : fv = ((s - v) / r - exp x * v) / k) (efx : fx = exp x * v ^ 2 - x) :
    k * v * fv + fx = v * (s - v) / r - x := by
  subst efx efv
  field_simp
  ring

end ThresholdSwitchWithALoadResistor
